import Mathlib

/-!
# Detuning, duration and phase of a geometric phase gate for two transmons

Two transmons couple longitudinally to a lossless cavity mode. In the interaction picture and rotating-wave approximation, H = ħηS(a·exp(−iδt) + a†·exp(iδt)), where S = Z₁ + Z₂ sums the Pauli operators and δ is the cavity frequency minus the coupling's modulation frequency.

The following formulas are taken as given. The cavity is restored after K phase-space loops, at T = 2πK/δ. Then |00⟩ and |11⟩ have gained the phase φ = 8πKη²/δ² relative to |01⟩ and |10⟩. For transmons each starting in (|0⟩+|1⟩)/√2, φ = π/2 gives maximal entanglement. Mistaking the eigenvalues ±2, 0 of S for ±1, 0 gives the wrong phase 2πKη²/δ² and the wrong detuning 2η√K.

In the theorems, et is the coupling amplitude η, kk is the loop number K (treated as a positive real), and x is a factor rescaling η at fixed detuning and duration.
-/

open Real

namespace DetuningDurationAndPhaseOfA

/-- At the wrong detuning δ = 2η√K, the duration 2πK/δ of K loops equals π√K/η. -/
theorem duration_at_wrong_detuning (et kk : ℝ) (het : 0 < et) (hkk : 0 < kk) :
    2 * π * kk / (2 * et * √kk) = π * √kk / et := by
  grind

/-- With amplitude xη and the detuning held at δ = 2η√K, the wrong phase formula 2πK(xη)²/δ² gives πx²/2. -/
theorem wrong_phase_at_scaled_amplitude (et x kk : ℝ) (het : 0 < et) (hx : 0 < x) (hkk : 0 < kk) :
    2 * π * kk * (x * et) ^ 2 / (2 * et * √kk) ^ 2 = π * x ^ 2 / 2 := by
  grind

/-- With amplitude xη and the detuning held at δ = 2η√K, the true phase 8πK(xη)²/δ² equals 2πx². -/
theorem true_phase_at_scaled_amplitude (et x kk : ℝ) (het : 0 < et) (hx : 0 < x) (hkk : 0 < kk) :
    8 * π * kk * (x * et) ^ 2 / (2 * et * √kk) ^ 2 = 2 * π * x ^ 2 := by
  field_simp
  rw [Real.sq_sqrt (by positivity)]
  ring

/-- At the corrected detuning δ = 4η√K, the true phase 8πKη²/δ² equals π/2. -/
theorem phase_eq_pi_div_two_at_corrected_detuning (et kk : ℝ) (het : 0 < et) (hkk : 0 < kk) :
    8 * π * kk * et ^ 2 / (4 * et * √kk) ^ 2 = π / 2 := by
  field_simp
  rw [Real.sq_sqrt (by positivity)]
  ring

/-- At the corrected detuning δ = 4η√K, the duration 2πK/δ of K loops equals π√K/(2η). -/
theorem duration_at_corrected_detuning (et kk : ℝ) (het : 0 < et) (hkk : 0 < kk) :
    2 * π * kk / (4 * et * √kk) = π * √kk / (2 * et) := by
  field_simp
  rw [Real.sq_sqrt (by positivity)]
  ring

end DetuningDurationAndPhaseOfA
